import Mathlib

/-!
# Alchemical potentials in a two-site model of N₂ turning into CO

A diatomic molecule is modelled in atomic units. Nuclei A and B, a distance Rs apart, have continuous charges za and zb. Each carries one fixed orbital; these are orthonormal, with zero overlap density. Of Ns electrons, two form a mobile singlet with hopping matrix element −ts; the others are frozen, half on each site. The remaining kinetic energy and electron repulsion form a constant, omitted here. An electron's mean inverse distance is ga from its own nucleus and gb from the other. Write ks = ga−gb and ds = (zb−za)/2. Both Oms and Omz denote √(ts²+ks²·ds²). The total ground-state energy is taken as E = −Ns(za+zb)(ga+gb)/2 − 2·Omz + za·zb/Rs. The number of electrons transferred from A to B is qz = ks·ds/Omz. A nucleus's alchemical potential is the derivative of E with respect to its charge.
-/

open Real

namespace AlchemicalPotentialsInATwoSite

/-- For positive ts, ks and ds, the derivative of Oms, half the splitting of the two molecular orbital energies, with respect to ds is ks times the electron transfer ks·ds/Oms. -/
theorem deriv_half_orbital_splitting_eq_ks_mul_transfer (ts ks ds Oms : ℝ) (hts : 0 < ts) (hks : 0 < ks) (hds : 0 < ds)
    (eOms : Oms = √(ts ^ 2 + ks ^ 2 * ds ^ 2)) :
    deriv (fun ds ↦ √(ts ^ 2 + ks ^ 2 * ds ^ 2)) ds = ks * (ks * ds / Oms) := by
  subst eOms
  have hder : HasDerivAt (fun ds ↦ √(ts ^ 2 + ks ^ 2 * ds ^ 2)) _ ds :=
    ((((hasDerivAt_id' _).fun_pow 2).const_mul (ks ^ 2)).const_add (ts ^ 2)).sqrt (by positivity)
  rw [hder.deriv]
  ring

/-- For positive ts, ks and ds, the expression −2(Oms − ts) + 2·ks²·ds²/Oms equals 2·ts·(1 − ts/Oms). In the model, the first is Wilson's integral over a common scaling of both nuclear charges from zero to full, minus the electron–nuclear attraction energy at full charge; the second is the rise of the hopping energy from −2·ts to −2·ts²/Oms. -/
theorem charge_scaling_integral_minus_attraction_eq_hopping_energy_rise (ts ks ds Oms : ℝ) (hts : 0 < ts) (hks : 0 < ks) (hds : 0 < ds)
    (eOms : Oms = √(ts ^ 2 + ks ^ 2 * ds ^ 2)) :
    (-2) * (Oms - ts) + 2 * ks ^ 2 * ds ^ 2 / Oms = 2 * ts * (1 - ts / Oms) := by
  subst eOms
  grind

end AlchemicalPotentialsInATwoSite
